import Mathlib

/-!
# Interband response of graphene to its G mode: energy factors

In graphene, the zone-centre in-plane optical vibration (G mode) couples to electron–hole pairs, which shifts its frequency. The electrons are taken as independent, with band energies ±x measured from the Dirac point, where x = ħvk, v is the Dirac velocity and k the wavenumber. At zero phonon wavevector only transitions between the two bands contribute, each with energy 2x. The symbol b is half the phonon energy, ħω₀/2, so resonance lies at x = b. In the sum over states, each energy x carries the factor x from the density of states, times a resonant minus an antiresonant fraction. The symbol s is the distance of an energy from b, divided by b.
-/

open Real

namespace InterbandResponseOfGrapheneToIts

/-- Away from resonance, the resonant fraction 1/(2b − 2x) minus the antiresonant fraction 1/(2b + 2x), weighted by the energy x, equals −x²/(x² − b²). -/
theorem resonant_sub_antiresonant_eq_single_fraction (x b : ℝ) (hx : 0 < x) (hb : 0 < b) (hne : 2 * b - 2 * x ≠ 0) (hne1 : x ^ 2 - b ^ 2 ≠ 0) :
    x * (1 / (2 * b - 2 * x) - 1 / (2 * b + 2 * x)) = (-x ^ 2) / (x ^ 2 - b ^ 2) := by
  grind

/-- The factor x²/(x² − b²), taken at the two energies x = b(1 − s) and x = b(1 + s) on either side of resonance, adds up to (2s² − 6)/(s² − 4). The poles of the two terms at s = 0 cancel in this sum. -/
theorem response_factor_sum_at_mirrored_energies (s : ℝ) (hs : 0 < s) (hne : (1 - s) ^ 2 - 1 ≠ 0) (hne1 : (1 + s) ^ 2 - 1 ≠ 0)
    (hne2 : s ^ 2 - 4 ≠ 0) :
    (1 - s) ^ 2 / ((1 - s) ^ 2 - 1) + (1 + s) ^ 2 / ((1 + s) ^ 2 - 1) = (2 * s ^ 2 - 6) / (s ^ 2 - 4) := by
  field_simp
  ring

end InterbandResponseOfGrapheneToIts
